import Mathlib

/-!
# Gas burial in an ion-pump cathode: stopping depths and the profile under net deposition

A planar sputter-ion-pump cathode with N metal atoms per unit volume receives a constant ion flux J and a gas-free metal flux D. Each ion sputters Y metal atoms on average. A fraction η of the ions stops in the solid and stays immobile relative to the metal; src = ηJ is this implanted flux. The variable x is the depth below the present surface, r is the mean stopping depth, and fx is the assumed stopping-depth probability density f(x) = (4x/r²)·exp(−2x/r). The fraction of ions stopping deeper than x is S(x) = (1 + 2x/r)·exp(−2x/r). For D > YJ the surface advances at speed w = (D − YJ)/N, and the gas concentration c obeys ∂c/∂t + w·∂c/∂x = src·f(x). At time t after exposure begins, the newly grown layer x < wt has the time-independent profile c = (src/w)·(1 − S(x)).
-/

open Real

namespace GasBurialInAnIonPump

/-- At positive depth x, minus the depth derivative of the model tail fraction S(x) = (1 + 2x/r)·exp(−2x/r) equals the stopping-depth density (4x/r²)·exp(−2x/r). -/
theorem neg_deriv_tail_fraction_eq_stopping_density (x r fx : ℝ) (hx : 0 < x) (hr : 0 < r) (efx : fx = 4 * x / r ^ 2 * exp ((-2) * x / r)) :
    -deriv (fun x ↦ (1 + 2 * x / r) * exp ((-2) * x / r)) x = fx := by
  subst efx
  have hder : HasDerivAt (fun x ↦ (1 + 2 * x / r) * exp ((-2) * x / r)) _ x :=
    ((((hasDerivAt_id' _).const_mul 2).div_const r).const_add 1).fun_mul (((hasDerivAt_id' _).const_mul (-2)).div_const r).exp
  rw [hder.deriv]
  ring

/-- For the model depth distribution and a surface advancing at speed w > 0, the time-independent profile c = (src/w)·(1 − S(x)) satisfies ∂c/∂t + w·∂c/∂x = src·f(x) at positive depth x. The time derivative appears as the leading 0. -/
theorem steady_profile_solves_transport_under_net_deposition (x w r src fx : ℝ) (hx : 0 < x) (hw : 0 < w) (hr : 0 < r) (hsrc : 0 < src)
    (efx : fx = 4 * x / r ^ 2 * exp ((-2) * x / r)) :
    0 + w * deriv (fun x ↦ src / w * (1 - (1 + 2 * x / r) * exp ((-2) * x / r))) x = src * fx := by
  subst efx
  have hder : HasDerivAt (fun x ↦ src / w * (1 - (1 + 2 * x / r) * exp ((-2) * x / r))) _ x :=
    ((((((hasDerivAt_id' _).const_mul 2).div_const r).const_add 1).fun_mul (((hasDerivAt_id' _).const_mul (-2)).div_const r).exp).const_sub 1).const_mul (src / w)
  rw [hder.deriv]
  field_simp
  ring

end GasBurialInAnIonPump
